import Mathlib

/-!
# Anisotropy of heat conduction in a two-material layer stack

A periodic stack alternates two materials, such as silicon and polymer, with constant scalar conductivities ka and kb and volume fractions f and 1−f. Conduction is steady and source-free. For perfect interfaces, heat currents add along the layers and temperature drops add across them, so the effective conductivities are taken as k∥ = f·ka+(1−f)·kb and 1/k⊥ = f/ka+(1−f)/kb. The anisotropy is k∥/k⊥.

The abbreviations are r = ka/kb, ss = (r−1)²/r and rhos = (r−1)/(r+1). x is the first material's layer thickness divided by the second's, so f = x/(1+x). As and Ax are the perfect-interface anisotropy expressed through f and x respectively; Ams = (r+1)²/(4r) is its equal-thickness value. Finally, bt = 2·Rb·kb/d, where d is the period and Rb the thermal resistance of unit interface area. Each period's two interfaces add in series with the layers and leave k∥ unchanged.
-/

open Real

namespace AnisotropyOfHeatConductionInA

/-- The product of k∥ and 1/k⊥ for perfect interfaces equals 1 + f(1−f)(ka−kb)²/(ka·kb). -/
theorem anisotropy_of_layered_stack (f ka kb : ℝ) (hf : 0 < f) (hka : 0 < ka) (hkb : 0 < kb) :
    (f * ka + (1 - f) * kb) * (f / ka + (1 - f) / kb) = 1 + f * (1 - f) * (ka - kb) ^ 2 / (ka * kb) := by
  field_simp
  ring

/-- At fixed volume fraction, replacing the conductivity ratio r by 1/r leaves the anisotropy unchanged. -/
theorem anisotropy_invariant_under_inverse_conductivity_ratio (f r ss As : ℝ) (hf : 0 < f) (hr : 0 < r) (ess : ss = (r - 1) ^ 2 / r)
    (eAs : As = 1 + f * (1 - f) * ss) :
    1 + f * (1 - f) * ((1 / r - 1) ^ 2 / (1 / r)) = As := by
  subst eAs ess
  field_simp
  ring

/-- The anisotropy equals its equal-thickness value Ams minus ss·(f−1/2)². -/
theorem anisotropy_as_parabola_about_equal_thicknesses (f r Ams ss As : ℝ) (hf : 0 < f) (hr : 0 < r) (eAms : Ams = (r + 1) ^ 2 / (4 * r))
    (ess : ss = (r - 1) ^ 2 / r) (eAs : As = 1 + f * (1 - f) * ss) :
    As = Ams - ss * (f - 1 / 2) ^ 2 := by
  subst eAs ess eAms
  field_simp
  ring

/-- With r = ka/kb, the equal-thickness anisotropy (r+1)²/(4r) equals (ka+kb)²/(4·ka·kb). -/
theorem equal_thickness_anisotropy_in_conductivities (ka kb : ℝ) (hka : 0 < ka) (hkb : 0 < kb) :
    (ka / kb + 1) ^ 2 / (4 * (ka / kb)) = (ka + kb) ^ 2 / (4 * ka * kb) := by
  field_simp

/-- The anisotropy is the sum of f(1−f)·r, the term f² + (1−f)² independent of r, and f(1−f)/r. -/
theorem anisotropy_in_powers_of_conductivity_ratio (f r ss As : ℝ) (hf : 0 < f) (hr : 0 < r) (ess : ss = (r - 1) ^ 2 / r)
    (eAs : As = 1 + f * (1 - f) * ss) :
    As = f * (1 - f) * r + f ^ 2 + (1 - f) ^ 2 + f * (1 - f) / r := by
  subst eAs ess
  field_simp
  ring

/-- In terms of the thickness ratio x, the conductivity along the layers, in units of kb, is (1+r·x)/(1+x). -/
theorem parallel_conductivity_in_thickness_ratio (r x : ℝ) (hr : 0 < r) (hx : 0 < x) :
    x / (1 + x) * r + 1 - x / (1 + x) = (1 + r * x) / (1 + x) := by
  field_simp
  ring

/-- In terms of the thickness ratio x, the conductivity across the layers, in units of kb, is (1+x)/(1+x/r). -/
theorem perpendicular_conductivity_in_thickness_ratio (r x : ℝ) (hr : 0 < r) (hx : 0 < x) (hne : x / (1 + x) / r + 1 - x / (1 + x) ≠ 0) :
    1 / (x / (1 + x) / r + 1 - x / (1 + x)) = (1 + x) / (1 + x / r) := by
  grind

/-- Substituting f = x/(1+x) into the anisotropy 1 + f(1−f)·ss gives 1 + ss·x/(1+x)². -/
theorem anisotropy_in_thickness_ratio (r x ss Ax : ℝ) (hr : 0 < r) (hx : 0 < x) (ess : ss = (r - 1) ^ 2 / r)
    (eAx : Ax = 1 + ss * x / (1 + x) ^ 2) :
    1 + x / (1 + x) * (1 - x / (1 + x)) * ((r - 1) ^ 2 / r) = Ax := by
  subst eAx ess
  field_simp
  ring

/-- At fixed conductivity ratio, replacing the thickness ratio x by 1/x leaves the anisotropy unchanged. -/
theorem anisotropy_invariant_under_inverse_thickness_ratio (r x ss Ax : ℝ) (hr : 0 < r) (hx : 0 < x) (ess : ss = (r - 1) ^ 2 / r)
    (eAx : Ax = 1 + ss * x / (1 + x) ^ 2) :
    1 + (r - 1) ^ 2 / r * (1 / x) / (1 + 1 / x) ^ 2 = Ax := by
  subst eAx ess
  field_simp
  ring

/-- At the thickness ratio x = 1/r, the anisotropy equals 1 + rhos². -/
theorem anisotropy_at_thickness_ratio_inverse_to_conductivity_ratio (r rhos : ℝ) (hr : 0 < r) (erhos : rhos = (r - 1) / (r + 1)) :
    1 + (r - 1) ^ 2 / r * (1 / r) / (1 + 1 / r) ^ 2 = 1 + rhos ^ 2 := by
  subst erhos
  field_simp

/-- At the thickness ratio x = r, the anisotropy equals 1 + rhos². -/
theorem anisotropy_at_thickness_ratio_equal_to_conductivity_ratio (r rhos : ℝ) (hr : 0 < r) (erhos : rhos = (r - 1) / (r + 1)) :
    1 + (r - 1) ^ 2 / r * r / (1 + r) ^ 2 = 1 + rhos ^ 2 := by
  subst erhos
  field_simp
  ring

/-- Adding the dimensionless interface resistance bt to the cross-layer resistivity kb/k⊥ and multiplying by k∥/kb gives the anisotropy As + bt·(1+f(r−1)). -/
theorem anisotropy_with_interface_resistance (f r bt ss As : ℝ) (hf : 0 < f) (hr : 0 < r) (hbt : 0 < bt) (ess : ss = (r - 1) ^ 2 / r)
    (eAs : As = 1 + f * (1 - f) * ss) :
    (f * r + 1 - f) * (f / r + 1 - f + bt) = As + bt * (1 + f * (r - 1)) := by
  subst eAs ess
  field_simp
  ring

end AnisotropyOfHeatConductionInA
